import Mathlib

/-!
# Bending energy of two bonded silicon wafers: combined stiffness and plate moduli

Two directly bonded silicon wafers bend to close the gap at their rim. They are thin elastic plates without membrane force, with bending stiffnesses Da and Db. In the closed region their curvatures, kk and G − kk, add up to G, the curvature of the natural gap. Each plate stores half its stiffness times its squared curvature per area.

The wafers are cubic crystals with (001) faces free of normal stress, and they do not bend along the edge. The elastic constants are ca = C₁₁, cb = C₁₂ and cc = C₄₄; ex is the bending strain in the outward direction and ez the strain through the thickness. The elastic energy density is ca·(ex² + ez²)/2 + cb·ex·ez for bending along [100], and ca·(ex²/2 + ez²)/2 + cb·(ex²/4 + ex·ez) + cc·ex²/2 along [110]. Da, Db, G, ca, cb, cc and ex are taken positive.
-/

open Real

namespace BendingEnergyOfTwoBondedSilicon

/-- At fixed gap curvature G, the derivative of the pair's bending energy per area with respect to the first wafer's curvature kk vanishes at kk = Db·G/(Da + Db). -/
theorem bending_energy_stationary_at_curvature_split (Da Db G : ℝ) (hDa : 0 < Da) (hDb : 0 < Db) (hG : 0 < G) :
    deriv (fun kk ↦ Da * kk ^ 2 / 2 + Db * (G - kk) ^ 2 / 2) (Db * G / (Da + Db)) = 0 := by
  have hder : HasDerivAt (fun kk ↦ Da * kk ^ 2 / 2 + Db * (G - kk) ^ 2 / 2) _ (Db * G / (Da + Db)) :=
    ((((hasDerivAt_id' _).fun_pow 2).const_mul Da).div_const 2).fun_add (((((hasDerivAt_id' _).const_sub G).fun_pow 2).const_mul Db).div_const 2)
  rw [hder.deriv]
  field_simp
  ring

/-- When the first wafer takes the curvature Db·G/(Da + Db) and the second the remainder of G, the bending energy per area is Dₛ·G²/2, with the combined stiffness Dₛ = Da·Db/(Da + Db). -/
theorem bending_energy_at_split_eq_combined_stiffness_form (Da Db G : ℝ) (hDa : 0 < Da) (hDb : 0 < Db) (hG : 0 < G) :
    Da * (Db * G / (Da + Db)) ^ 2 / 2 + Db * (G - Db * G / (Da + Db)) ^ 2 / 2 = Da * Db / (Da + Db) * G ^ 2 / 2 := by
  field_simp
  ring

/-- For bending along [100], the derivative of the elastic energy density with respect to the through-thickness strain ez vanishes at ez = −(C₁₂/C₁₁)·ex. -/
theorem energy_density_100_stationary_in_thickness_strain (ca cb ex : ℝ) (hca : 0 < ca) (hcb : 0 < cb) (hex : 0 < ex) :
    deriv (fun ez ↦ ca * (ex ^ 2 + ez ^ 2) / 2 + cb * ex * ez) ((-cb) * ex / ca) = 0 := by
  have hder : HasDerivAt (fun ez ↦ ca * (ex ^ 2 + ez ^ 2) / 2 + cb * ex * ez) _ ((-cb) * ex / ca) :=
    (((((hasDerivAt_id' _).fun_pow 2).const_add (ex ^ 2)).const_mul ca).div_const 2).fun_add ((hasDerivAt_id' _).const_mul (cb * ex))
  rw [hder.deriv]
  grind

/-- For bending along [100] with through-thickness strain −(C₁₂/C₁₁)·ex, the elastic energy density is B₁₀₀·ex²/2, with the plate modulus B₁₀₀ = C₁₁ − C₁₂²/C₁₁. -/
theorem energy_density_100_eq_plate_modulus_form (ca cb ex : ℝ) (hca : 0 < ca) (hcb : 0 < cb) (hex : 0 < ex) :
    ca * (ex ^ 2 + ((-cb) * ex / ca) ^ 2) / 2 + cb * ex * ((-cb) * ex / ca) = (ca - cb ^ 2 / ca) * ex ^ 2 / 2 := by
  field_simp
  ring

/-- For bending along [110] with through-thickness strain −(C₁₂/C₁₁)·ex, the elastic energy density is B₁₁₀·ex²/2, with the plate modulus B₁₁₀ = (C₁₁ + C₁₂ + 2C₄₄)/2 − C₁₂²/C₁₁. -/
theorem energy_density_110_eq_plate_modulus_form (ca cb cc ex : ℝ) (hca : 0 < ca) (hcb : 0 < cb) (hcc : 0 < cc) (hex : 0 < ex) :
    ca * (ex ^ 2 / 2 + ((-cb) * ex / ca) ^ 2) / 2 + cb * (ex ^ 2 / 4 + ex * ((-cb) * ex / ca)) + cc * ex ^ 2 / 2 = ((ca + cb + 2 * cc) / 2 - cb ^ 2 / ca) * ex ^ 2 / 2 := by
  field_simp
  ring

end BendingEnergyOfTwoBondedSilicon
